import Mathlib

/-!
# Alloy composition and local current density in the electrodeposition of two metals

Two metals A and B deposit together as an alloy on a cathode. Each follows a Tafel law with its reverse reaction neglected. Temperature, surface concentrations and rate constants are uniform, there is no side reaction, and every reduced atom enters the deposit.

The cathodic drive is u = −FE/(RT) > 0, where E is the metal potential minus the solution potential just outside the double layer. The partial current densities, counted positive when cathodic, are iA = gA·exp(aA·u) and iB = gB·exp(aB·u), with constant prefactors gA, gB and Tafel coefficients aA, aB; their sum is itot. The electron numbers per deposited atom are nA and nB. xA is the mole fraction of A in the metal being deposited, and yA = iA/itot and yB = iB/itot are the charge fractions. lam is a positive scaling factor. In logarithms, current density is relative to a fixed reference value.
-/

open Real

namespace AlloyCompositionAndLocalCurrentDensity

/-- The derivative of the total current density with respect to the cathodic drive u is the sum of the partial current densities, each multiplied by its Tafel coefficient. -/
theorem deriv_total_current_density (gA gB aA aB u iA iB : ℝ) (hgA : 0 < gA) (hgB : 0 < gB) (haA : 0 < aA) (haB : 0 < aB)
    (hu : 0 < u) (eiA : iA = gA * exp (aA * u)) (eiB : iB = gB * exp (aB * u)) :
    deriv (fun u ↦ gA * exp (aA * u) + gB * exp (aB * u)) u = aA * iA + aB * iB := by
  subst eiB eiA
  have hder : HasDerivAt (fun u ↦ gA * exp (aA * u) + gB * exp (aB * u)) _ u :=
    (((hasDerivAt_id' _).const_mul aA).exp.const_mul gA).fun_add (((hasDerivAt_id' _).const_mul aB).exp.const_mul gB)
  rw [hder.deriv]
  ring

/-- The derivative of the logarithm of the total current density with respect to u is the average of the two Tafel coefficients, weighted by the charge fractions. -/
theorem deriv_log_total_current_eq_charge_weighted_tafel_coefficient (gA gB aA aB u iA iB itot yA yB : ℝ) (hgA : 0 < gA) (hgB : 0 < gB) (haA : 0 < aA)
    (haB : 0 < aB) (hu : 0 < u) (eiA : iA = gA * exp (aA * u)) (eiB : iB = gB * exp (aB * u))
    (eitot : itot = iA + iB) (eyA : yA = iA / itot) (eyB : yB = iB / itot) :
    deriv (fun u ↦ log (gA * exp (aA * u) + gB * exp (aB * u))) u = yA * aA + yB * aB := by
  subst eyB eyA eitot eiB eiA
  have hder : HasDerivAt (fun u ↦ log (gA * exp (aA * u) + gB * exp (aB * u))) _ u :=
    ((((hasDerivAt_id' _).const_mul aA).exp.const_mul gA).fun_add (((hasDerivAt_id' _).const_mul aB).exp.const_mul gB)).log (by positivity)
  rw [hder.deriv]
  ring

/-- The logarithm of the mole ratio of A to B in the depositing metal, xA/(1 − xA), changes with u at a rate equal to the Tafel coefficient of A minus that of B. -/
theorem deriv_log_mole_ratio_eq_tafel_coefficient_difference (gA gB aA aB nA nB u : ℝ) (hgA : 0 < gA) (hgB : 0 < gB) (haA : 0 < aA) (haB : 0 < aB)
    (hnA : 0 < nA) (hnB : 0 < nB) (hu : 0 < u)
    (hne : 1 - gA * exp (aA * u) / nA / (gA * exp (aA * u) / nA + gB * exp (aB * u) / nB) ≠ 0) :
    deriv (fun u ↦ log (gA * exp (aA * u) / nA / (gA * exp (aA * u) / nA + gB * exp (aB * u) / nB) / (1 - gA * exp (aA * u) / nA / (gA * exp (aA * u) / nA + gB * exp (aB * u) / nB)))) u = aA - aB := by
  have hder : HasDerivAt (fun u ↦ log (gA * exp (aA * u) / nA / (gA * exp (aA * u) / nA + gB * exp (aB * u) / nB) / (1 - gA * exp (aA * u) / nA / (gA * exp (aA * u) / nA + gB * exp (aB * u) / nB)))) _ u :=
    ((((((hasDerivAt_id' _).const_mul aA).exp.const_mul gA).div_const nA).fun_div (((((hasDerivAt_id' _).const_mul aA).exp.const_mul gA).div_const nA).fun_add ((((hasDerivAt_id' _).const_mul aB).exp.const_mul gB).div_const nB)) (by positivity)).fun_div ((((((hasDerivAt_id' _).const_mul aA).exp.const_mul gA).div_const nA).fun_div (((((hasDerivAt_id' _).const_mul aA).exp.const_mul gA).div_const nA).fun_add ((((hasDerivAt_id' _).const_mul aB).exp.const_mul gB).div_const nB)) (by positivity)).const_sub 1) hne).log (by positivity)
  rw [hder.deriv]
  field_simp
  ring

/-- The derivative of the mole fraction of A with respect to u is the product of the two mole fractions and the difference of the Tafel coefficients, aA − aB. -/
theorem deriv_mole_fraction_wrt_drive (gA gB aA aB nA nB u iA iB xA : ℝ) (hgA : 0 < gA) (hgB : 0 < gB) (haA : 0 < aA)
    (haB : 0 < aB) (hnA : 0 < nA) (hnB : 0 < nB) (hu : 0 < u) (eiA : iA = gA * exp (aA * u))
    (eiB : iB = gB * exp (aB * u)) (exA : xA = iA / nA / (iA / nA + iB / nB)) :
    deriv (fun u ↦ gA * exp (aA * u) / nA / (gA * exp (aA * u) / nA + gB * exp (aB * u) / nB)) u = xA * (1 - xA) * (aA - aB) := by
  subst exA eiB eiA
  have hder : HasDerivAt (fun u ↦ gA * exp (aA * u) / nA / (gA * exp (aA * u) / nA + gB * exp (aB * u) / nB)) _ u :=
    ((((hasDerivAt_id' _).const_mul aA).exp.const_mul gA).div_const nA).fun_div (((((hasDerivAt_id' _).const_mul aA).exp.const_mul gA).div_const nA).fun_add ((((hasDerivAt_id' _).const_mul aB).exp.const_mul gB).div_const nB)) (by positivity)
  rw [hder.deriv]
  field_simp
  ring

/-- The u-derivative of the mole fraction of A, divided by the u-derivative of the logarithm of the total current density, equals xA(1 − xA)(aA − aB) divided by the charge-weighted average of the Tafel coefficients. -/
theorem mole_fraction_slope_over_log_current_slope (gA gB aA aB nA nB u iA iB xA itot yA yB : ℝ) (hgA : 0 < gA) (hgB : 0 < gB)
    (haA : 0 < aA) (haB : 0 < aB) (hnA : 0 < nA) (hnB : 0 < nB) (hu : 0 < u)
    (hne : deriv (fun u ↦ log (gA * exp (aA * u) + gB * exp (aB * u))) u ≠ 0)
    (eiA : iA = gA * exp (aA * u)) (eiB : iB = gB * exp (aB * u))
    (exA : xA = iA / nA / (iA / nA + iB / nB)) (eitot : itot = iA + iB)
    (eyA : yA = iA / itot) (eyB : yB = iB / itot) :
    deriv (fun u ↦ gA * exp (aA * u) / nA / (gA * exp (aA * u) / nA + gB * exp (aB * u) / nB)) u / deriv (fun u ↦ log (gA * exp (aA * u) + gB * exp (aB * u))) u = xA * (1 - xA) * (aA - aB) / (yA * aA + yB * aB) := by
  subst eyB eyA eitot exA eiB eiA
  have hder1 : HasDerivAt (fun u ↦ gA * exp (aA * u) / nA / (gA * exp (aA * u) / nA + gB * exp (aB * u) / nB)) _ u :=
    ((((hasDerivAt_id' _).const_mul aA).exp.const_mul gA).div_const nA).fun_div (((((hasDerivAt_id' _).const_mul aA).exp.const_mul gA).div_const nA).fun_add ((((hasDerivAt_id' _).const_mul aB).exp.const_mul gB).div_const nB)) (by positivity)
  have hder2 : HasDerivAt (fun u ↦ log (gA * exp (aA * u) + gB * exp (aB * u))) _ u :=
    ((((hasDerivAt_id' _).const_mul aA).exp.const_mul gA).fun_add (((hasDerivAt_id' _).const_mul aB).exp.const_mul gB)).log (by positivity)
  rw [hder1.deriv, hder2.deriv]
  field_simp
  ring

/-- The difference of the Tafel coefficients divided by their charge-weighted average is unchanged when both coefficients are multiplied by the same positive factor lam at fixed charge fractions. -/
theorem tafel_coefficient_quotient_invariant_under_common_scaling (gA gB aA aB u lam iA iB itot yA yB : ℝ) (hgA : 0 < gA) (hgB : 0 < gB) (haA : 0 < aA)
    (haB : 0 < aB) (hu : 0 < u) (hlam : 0 < lam) (eiA : iA = gA * exp (aA * u))
    (eiB : iB = gB * exp (aB * u)) (eitot : itot = iA + iB) (eyA : yA = iA / itot)
    (eyB : yB = iB / itot) :
    (lam * aA - lam * aB) / (yA * lam * aA + yB * lam * aB) = (aA - aB) / (yA * aA + yB * aB) := by
  subst eyB eyA eitot eiB eiA
  field_simp

end AlloyCompositionAndLocalCurrentDensity
